import Mathlib

/-!
# Exponential memory kernel for Ag⁺ cage motion in α-AgI: sensitivity to the first dip of the velocity autocorrelation

A classical Ag⁺ ion of mass m in superionic α-AgI at temperature T is modelled by a generalised Langevin equation with memory kernel Ω² exp(−t/τ), where Ω is the cage frequency and τ the memory time. For 2Ωτ > 1, the normalised velocity autocorrelation is C(t) = exp(−t/(2τ)) [cos ωt + sin ωt/(2τω)], with Ω² = ω² + 1/(4τ²). Its first minimum lies at t₁ = π/ω, where C = −b. With L = −ln b and S = π² + L², these two readings give τ = t₁/(2L), Ω = √S/t₁ and the Green–Kubo diffusion coefficient D = (kT/m)·2Lt₁/S, where k is Boltzmann's constant.

In the theorems, t is time, ts is τ, w is the angular frequency ω, tm is t₁ and bs is the dip depth b. The relative sensitivity of f to x means (x/f) ∂f/∂x.
-/

open Real

namespace ExponentialMemoryKernelForAgCage

/-- For positive t, τ and ω, the time derivative of the model autocorrelation is C′(t) = −(Ω²/ω) exp(−t/(2τ)) sin ωt, where Ω² = ω² + 1/(4τ²). -/
theorem velocity_autocorrelation_time_derivative (t ts w : ℝ) (ht : 0 < t) (hts : 0 < ts) (hw : 0 < w) :
    deriv (fun t ↦ exp ((-t) / (2 * ts)) * (cos (w * t) + sin (w * t) / (2 * ts * w))) t = (-((w ^ 2 + 1 / (4 * ts ^ 2)) / w)) * exp ((-t) / (2 * ts)) * sin (w * t) := by
  have hder : HasDerivAt (fun t ↦ exp ((-t) / (2 * ts)) * (cos (w * t) + sin (w * t) / (2 * ts * w))) _ t :=
    ((hasDerivAt_id' _).fun_neg.div_const (2 * ts)).exp.fun_mul (((hasDerivAt_id' _).const_mul w).cos.fun_add (((hasDerivAt_id' _).const_mul w).sin.div_const (2 * ts * w)))
  rw [hder.deriv]
  field_simp
  ring

/-- At fixed t₁ and for L ≠ 0, the relative sensitivity of the memory time τ = t₁/(2L) to the dip depth b is 1/L. -/
theorem memory_time_sensitivity_to_dip_depth (tm bs : ℝ) (htm : 0 < tm) (hbs : 0 < bs) (hne : tm / ((-2) * log bs) ≠ 0)
    (hne1 : (-2) * log bs ≠ 0) (hne2 : -log bs ≠ 0) :
    bs * deriv (fun bs ↦ tm / ((-2) * log bs)) bs / (tm / ((-2) * log bs)) = 1 / (-log bs) := by
  have hder : HasDerivAt (fun bs ↦ tm / ((-2) * log bs)) _ bs :=
    (hasDerivAt_const _ tm).fun_div (((hasDerivAt_id' _).log (by positivity)).const_mul (-2)) hne1
  rw [hder.deriv]
  field_simp
  ring

/-- At fixed b, the relative sensitivity of the cage frequency Ω = √S/t₁ to the dip time t₁ is −1. -/
theorem cage_frequency_sensitivity_to_dip_time (tm bs : ℝ) (htm : 0 < tm) (hbs : 0 < bs) (hne : √(π ^ 2 + (log bs) ^ 2) / tm ≠ 0) :
    tm * deriv (fun tm ↦ √(π ^ 2 + (log bs) ^ 2) / tm) tm / (√(π ^ 2 + (log bs) ^ 2) / tm) = -1 := by
  have hder : HasDerivAt (fun tm ↦ √(π ^ 2 + (log bs) ^ 2) / tm) _ tm :=
    (hasDerivAt_const _ (√(π ^ 2 + (log bs) ^ 2))).fun_div (hasDerivAt_id' _) (by positivity)
  rw [hder.deriv]
  field_simp
  ring

/-- At fixed t₁, the relative sensitivity of the cage frequency Ω = √S/t₁ to the dip depth b is −L/S. -/
theorem cage_frequency_sensitivity_to_dip_depth (tm bs : ℝ) (htm : 0 < tm) (hbs : 0 < bs) (hne : √(π ^ 2 + (log bs) ^ 2) / tm ≠ 0)
    (hne1 : π ^ 2 + (log bs) ^ 2 ≠ 0) :
    bs * deriv (fun bs ↦ √(π ^ 2 + (log bs) ^ 2) / tm) bs / (√(π ^ 2 + (log bs) ^ 2) / tm) = (-(-log bs)) / (π ^ 2 + (log bs) ^ 2) := by
  have hder : HasDerivAt (fun bs ↦ √(π ^ 2 + (log bs) ^ 2) / tm) _ bs :=
    (((((hasDerivAt_id' _).log (by positivity)).fun_pow 2).const_add (π ^ 2)).sqrt hne1).div_const tm
  rw [hder.deriv]
  field_simp
  rw [Real.sq_sqrt (by positivity)]
  ring

/-- At fixed t₁ and for L ≠ 0, the relative sensitivity of 2Lt₁/S, the model's diffusion coefficient divided by kT/m, to the dip depth b is −(π² − L²)/(LS). -/
theorem scaled_diffusion_coefficient_sensitivity_to_dip_depth (tm bs : ℝ) (htm : 0 < tm) (hbs : 0 < bs)
    (hne : (-2) * log bs * tm / (π ^ 2 + (log bs) ^ 2) ≠ 0) (hne1 : π ^ 2 + (log bs) ^ 2 ≠ 0)
    (hne2 : (-log bs) * (π ^ 2 + (log bs) ^ 2) ≠ 0) :
    bs * deriv (fun bs ↦ (-2) * log bs * tm / (π ^ 2 + (log bs) ^ 2)) bs / ((-2) * log bs * tm / (π ^ 2 + (log bs) ^ 2)) = (-(π ^ 2 - (log bs) ^ 2)) / ((-log bs) * (π ^ 2 + (log bs) ^ 2)) := by
  have hder : HasDerivAt (fun bs ↦ (-2) * log bs * tm / (π ^ 2 + (log bs) ^ 2)) _ bs :=
    ((((hasDerivAt_id' _).log (by positivity)).const_mul (-2)).mul_const tm).fun_div ((((hasDerivAt_id' _).log (by positivity)).fun_pow 2).const_add (π ^ 2)) hne1
  rw [hder.deriv]
  field_simp
  ring

end ExponentialMemoryKernelForAgCage
